import Mathlib

/-!
# Scaling Exponents and Relative Differences of Isotropic Elastic Moduli

An isotropic linear elastic solid under small strain has two independent elastic constants, here the bulk modulus K and the shear modulus G, both taken as positive. Three further moduli describe particular loadings. Young's modulus E = 9KG/(3K + G) is the ratio of stress to strain under uniaxial stress. The biaxial modulus B = 6KG/(K + 4G/3) is the ratio of in-plane stress to in-plane strain for equal in-plane stresses and no normal stress. The uniaxial-strain modulus M = K + 4G/3 is the ratio of normal stress to normal strain when there is no lateral strain. Poisson's ratio v is minus the ratio of lateral to axial strain under uniaxial stress, and in terms of it M/E = (1 − v)/((1 + v)(1 − 2v)). The local scaling exponent of a modulus X in K is K ∂(ln X)/∂K at fixed G, and likewise with K and G exchanged.
-/

open Real

namespace ScalingExponentsAndRelativeDifferencesOf

/-- At fixed shear modulus, the local scaling exponent of Young's modulus in the bulk modulus is G/(3K + G). -/
theorem young_modulus_scaling_exponent_in_bulk_modulus (K G : ℝ) (hK : 0 < K) (hG : 0 < G) :
    K * deriv (fun K ↦ log (9 * K * G / (3 * K + G))) K = G / (3 * K + G) := by
  have hder : HasDerivAt (fun K ↦ log (9 * K * G / (3 * K + G))) _ K :=
    ((((hasDerivAt_id' _).const_mul 9).mul_const G).fun_div (((hasDerivAt_id' _).const_mul 3).add_const G) (by positivity)).log (by positivity)
  rw [hder.deriv]
  field_simp
  ring

/-- At fixed bulk modulus, the local scaling exponent of the biaxial modulus in the shear modulus is K/(K + 4G/3), the ratio of the bulk modulus to the uniaxial-strain modulus. -/
theorem biaxial_modulus_scaling_exponent_in_shear_modulus (K G : ℝ) (hK : 0 < K) (hG : 0 < G) :
    G * deriv (fun G ↦ log (6 * K * G / (K + 4 * G / 3))) G = K / (K + 4 * G / 3) := by
  have hder : HasDerivAt (fun G ↦ log (6 * K * G / (K + 4 * G / 3))) _ G :=
    (((hasDerivAt_id' _).const_mul (6 * K)).fun_div ((((hasDerivAt_id' _).const_mul 4).div_const 3).const_add K) (by positivity)).log (by positivity)
  rw [hder.deriv]
  field_simp
  ring

/-- For a positive Poisson's ratio other than 1/2, the relative difference (M − E)/E between the uniaxial-strain modulus and Young's modulus is 2v²/((1 + v)(1 − 2v)). -/
theorem uniaxial_strain_modulus_relative_difference_from_young_modulus (v : ℝ) (hv : 0 < v) (hne : (1 + v) * (1 - 2 * v) ≠ 0) :
    (1 - v) / ((1 + v) * (1 - 2 * v)) - 1 = 2 * v ^ 2 / ((1 + v) * (1 - 2 * v)) := by
  grind

end ScalingExponentsAndRelativeDifferencesOf
